import Mathlib

/-!
# Current transfer and resistance of a cap and channel coupled through a barrier

Two uniform ohmic sheets, cap and channel, overlap from x = 0 to x = l. Their sheet resistances are r1 and r2, with sum sg. A barrier of constant specific resistivity rh conducts normally between them. The transfer length is b = √(rh/sg). The barrier voltage u is cap potential minus channel potential. The steady currents per unit width are j1 (cap), j2 (channel) and j (total). Ohm's law gives j1 = (r2·j−du/dx)/sg and j2 = (r1·j+du/dx)/sg. Current leaves through the channel at x = l.

In the cap-fed structure, current enters only the cap at x = 0. Then
u = j·b·[r1·cosh((l−x)/b)+r2·cosh(x/b)]/sinh(l/b),
j2 = j·[r1+(r2·sinh(x/b)−r1·sinh((l−x)/b))/sinh(l/b)]/sg,
and resistance times width is
r1·r2·l/sg + b·[(r1²+r2²)·cosh(l/b)+2·r1·r2]/(sg·sinh(l/b)).

If the entry contact joins both sheets, u = j·b·r2·sinh(x/b)/cosh(l/b). The theorems take these expressions as given.
-/

open Real

namespace CurrentTransferAndResistanceOfA

/-- In the cap-fed structure, the derivative of the channel current with respect to x equals the current density u/rh through the barrier. -/
theorem channel_current_slope_eq_barrier_current_density (x l b r1 r2 j sg rh u : ℝ) (hx : 0 < x) (hl : 0 < l) (hb : 0 < b) (hr1 : 0 < r1)
    (hr2 : 0 < r2) (hj : 0 < j) (esg : sg = r1 + r2) (erh : rh = b ^ 2 * sg)
    (eu : u = j * b * (r1 * cosh ((l - x) / b) + r2 * cosh (x / b)) / sinh (l / b)) :
    deriv (fun x ↦ j * (r1 + (r2 * sinh (x / b) - r1 * sinh ((l - x) / b)) / sinh (l / b)) / (r1 + r2)) x = u / rh := by
  subst eu erh esg
  have hder : HasDerivAt (fun x ↦ j * (r1 + (r2 * sinh (x / b) - r1 * sinh ((l - x) / b)) / sinh (l / b)) / (r1 + r2)) _ x :=
    (((((((hasDerivAt_id' _).div_const b).sinh.const_mul r2).fun_sub ((((hasDerivAt_id' _).const_sub l).div_const b).sinh.const_mul r1)).div_const (sinh (l / b))).const_add r1).const_mul j).div_const (r1 + r2)
  rw [hder.deriv]
  field_simp
  ring

/-- In the cap-fed structure, the cap current (r2·j − du/dx)/sg and the closed-form channel current j2 add up to the total current j. -/
theorem sheet_currents_sum_to_total_current (x l b r1 r2 j sg j1 j2 : ℝ) (hx : 0 < x) (hl : 0 < l) (hb : 0 < b) (hr1 : 0 < r1)
    (hr2 : 0 < r2) (hj : 0 < j) (esg : sg = r1 + r2)
    (ej1 : j1 = (r2 * j - deriv (fun x ↦ j * b * (r1 * cosh ((l - x) / b) + r2 * cosh (x / b)) / sinh (l / b)) x) / sg)
    (ej2 : j2 = j * (r1 + (r2 * sinh (x / b) - r1 * sinh ((l - x) / b)) / sinh (l / b)) / sg) :
    j1 + j2 = j := by
  subst ej2 ej1 esg
  have hder : HasDerivAt (fun x ↦ j * b * (r1 * cosh ((l - x) / b) + r2 * cosh (x / b)) / sinh (l / b)) _ x :=
    ((((((hasDerivAt_id' _).const_sub l).div_const b).cosh.const_mul r1).fun_add (((hasDerivAt_id' _).div_const b).cosh.const_mul r2)).const_mul (j * b)).div_const (sinh (l / b))
  rw [hder.deriv]
  field_simp
  ring

/-- In the cap-fed structure, the slope du/dx of the barrier voltage equals r2·j2 − r1·j1, the ohmic drop per unit length in the channel minus that in the cap. -/
theorem barrier_voltage_slope_eq_difference_of_ohmic_drops (x l b r1 r2 j sg j1 j2 : ℝ) (hx : 0 < x) (hl : 0 < l) (hb : 0 < b) (hr1 : 0 < r1)
    (hr2 : 0 < r2) (hj : 0 < j) (esg : sg = r1 + r2)
    (ej1 : j1 = (r2 * j - deriv (fun x ↦ j * b * (r1 * cosh ((l - x) / b) + r2 * cosh (x / b)) / sinh (l / b)) x) / sg)
    (ej2 : j2 = j * (r1 + (r2 * sinh (x / b) - r1 * sinh ((l - x) / b)) / sinh (l / b)) / sg) :
    deriv (fun x ↦ j * b * (r1 * cosh ((l - x) / b) + r2 * cosh (x / b)) / sinh (l / b)) x = r2 * j2 - r1 * j1 := by
  subst ej2 ej1 esg
  have hder : HasDerivAt (fun x ↦ j * b * (r1 * cosh ((l - x) / b) + r2 * cosh (x / b)) / sinh (l / b)) _ x :=
    ((((((hasDerivAt_id' _).const_sub l).div_const b).cosh.const_mul r1).fun_add (((hasDerivAt_id' _).div_const b).cosh.const_mul r2)).const_mul (j * b)).div_const (sinh (l / b))
  rw [hder.deriv]
  field_simp
  ring

/-- With the cap sheet resistance r1 set to zero, the expression for resistance times width of the cap-fed structure reduces to b·r2·coth(l/b). -/
theorem resistance_for_zero_cap_sheet_resistance (l b r2 : ℝ) (hl : 0 < l) (hb : 0 < b) (hr2 : 0 < r2) (hne : 0 + r2 ≠ 0)
    (hne1 : (0 + r2) * sinh (l / b) ≠ 0) :
    0 * r2 / (0 + r2) * l + b * ((0 ^ 2 + r2 ^ 2) * cosh (l / b) + 2 * 0 * r2) / ((0 + r2) * sinh (l / b)) = b * r2 * cosh (l / b) / sinh (l / b) := by
  field_simp
  ring

/-- For the barrier voltage u = j·b·r2·sinh(x/b)/cosh(l/b) of an entry contact joining both sheets, the channel current (r1·j + du/dx)/(r1 + r2) at the exit x = l equals the total current j. -/
theorem channel_carries_total_current_at_exit_with_entry_contact_to_both_sheets (l b r1 r2 j : ℝ) (hl : 0 < l) (hb : 0 < b) (hr1 : 0 < r1) (hr2 : 0 < r2) (hj : 0 < j) :
    (r1 * j + deriv (fun x ↦ j * b * r2 * sinh (x / b) / cosh (l / b)) l) / (r1 + r2) = j := by
  have hder : HasDerivAt (fun x ↦ j * b * r2 * sinh (x / b) / cosh (l / b)) _ l :=
    (((hasDerivAt_id' _).div_const b).sinh.const_mul (j * b * r2)).div_const (cosh (l / b))
  rw [hder.deriv]
  field_simp

end CurrentTransferAndResistanceOfA
